import Mathlib

/-!
# Frequency drop of a hinged resonator caused by a shallow edge crack

A rigid rotor is joined to a rigid support by a massless, isotropic, linearly elastic hinge in pure bending and plane strain. The hinge has length LL, depth WW in the bending plane, width bb and plane-strain modulus EE = E/(1−ν²) (Young's modulus E, Poisson ratio ν). Its uncracked rotational compliance is CC = 12·LL/(EE·bb·WW³).

A shallow, open edge crack of depth aa spans the width; x denotes the squared depth aa². With constant geometry factor YY, Irwin's relation gives the added compliance 36π·YY²·x/(EE·bb·WW⁴). The resonance frequency varies as the inverse square root of the total compliance. At peak nominal surface stress ss, the energy release rate reaches the fracture energy GG at the critical depth EE·GG/(π·YY²·ss²). These relations are premises; the theorems are calculus and algebra steps from them. Fractional frequency drops refer to the uncracked frequency.
-/

open Real

namespace FrequencyDropOfAHingedResonator

/-- The ratio of cracked to uncracked frequency, √(CC/(CC + added compliance)), has derivative −18π·YY²/(EE·bb·WW⁴·CC) with respect to the squared crack depth x at x = 0. -/
theorem frequency_ratio_deriv_in_squared_depth_at_zero (bb WW EE YY CC : ℝ) (hbb : 0 < bb) (hWW : 0 < WW) (hEE : 0 < EE) (hYY : 0 < YY)
    (hCC : 0 < CC) (hne : CC + 36 * π * YY ^ 2 * 0 / (EE * bb * WW ^ 4) ≠ 0) :
    deriv (fun x ↦ √(CC / (CC + 36 * π * YY ^ 2 * x / (EE * bb * WW ^ 4)))) 0 = (-18) * π * YY ^ 2 / (EE * bb * WW ^ 4 * CC) := by
  have hder : HasDerivAt (fun x ↦ √(CC / (CC + 36 * π * YY ^ 2 * x / (EE * bb * WW ^ 4)))) _ 0 :=
    ((hasDerivAt_const _ CC).fun_div ((((hasDerivAt_id' _).const_mul (36 * π * YY ^ 2)).div_const (EE * bb * WW ^ 4)).const_add CC) (by positivity)).sqrt (by positivity)
  rw [hder.deriv]
  grind

/-- With the uniform hinge's compliance 12·LL/(EE·bb·WW³) inserted for CC, the first-order fractional frequency drop 18π·YY²·aa²/(EE·bb·WW⁴·CC) equals 3π·YY²·aa²/(2·WW·LL), which contains neither the modulus nor the width. -/
theorem first_order_frequency_drop_of_uniform_hinge (aa bb WW LL EE YY : ℝ) (haa : 0 < aa) (hbb : 0 < bb) (hWW : 0 < WW) (hLL : 0 < LL)
    (hEE : 0 < EE) (hYY : 0 < YY) :
    18 * π * YY ^ 2 * aa ^ 2 / (EE * bb * WW ^ 4 * (12 * LL / (EE * bb * WW ^ 3))) = 3 * π * YY ^ 2 * aa ^ 2 / (2 * WW * LL) := by
  field_simp
  ring

/-- At the critical depth aa = EE·GG/(π·YY²·ss²), the first-order fractional frequency drop 3π·YY²·aa²/(2·WW·LL) equals 3·(EE·GG)²/(2π·YY²·ss⁴·WW·LL). -/
theorem first_order_frequency_drop_at_critical_depth (WW LL EE YY GG ss : ℝ) (hWW : 0 < WW) (hLL : 0 < LL) (hEE : 0 < EE) (hYY : 0 < YY)
    (hGG : 0 < GG) (hss : 0 < ss) :
    3 * π * YY ^ 2 * (EE * GG / (π * YY ^ 2 * ss ^ 2)) ^ 2 / (2 * WW * LL) = 3 * (EE * GG) ^ 2 / (2 * π * YY ^ 2 * ss ^ 4 * WW * LL) := by
  field_simp

end FrequencyDropOfAHingedResonator
